import Mathlib

/-!
# Strain prefactor at the surface of a Si channel between two SiGe stressors

Two SiGe stressors with misfit f (stress-free linear expansion relative to Si) fill a<|x|<b, 0<z<d and flank a Si channel in a linear isotropic half-space z>0, in plane strain. The shear modulus mu and Poisson's ratio nu are uniform, and Lamé's constant is λ = 2·mu·nu/(1−2·nu). Tension is positive.

The following relations are taken as given. The displacement potential satisfies ∇²φ = K = f(1+nu)/(1−nu) inside the stressors and ∇²φ = 0 outside. In an infinite medium, the stressors and their mirror images in z=0 produce at the origin, the channel's surface centre, the strain ε_xx = e = −2KG/π, where G = arctan(d/a) − arctan(d/b). Freeing the surface adds the stresses Δσ_xx = Δσ_zz = 2·mu·e there. By Hooke's law, these add the strain ((1−nu)·Δσ_xx − nu·Δσ_zz)/(2·mu).
-/

open Real

namespace StrainPrefactorAtTheSurfaceOf

/-- For positive mu and nu and nonzero denominators, the ratio (3λ + 2·mu)/(λ + 2·mu) with λ = 2·mu·nu/(1 − 2·nu) equals (1 + nu)/(1 − nu), the factor multiplying the misfit in K. -/
theorem lame_ratio_in_terms_of_poisson_ratio (mu nu : ℝ) (hmu : 0 < mu) (hnu : 0 < nu) (hne : 2 * mu * nu / (1 - 2 * nu) + 2 * mu ≠ 0)
    (hne1 : 1 - 2 * nu ≠ 0) (hne2 : 1 - nu ≠ 0) :
    (3 * 2 * mu * nu / (1 - 2 * nu) + 2 * mu) / (2 * mu * nu / (1 - 2 * nu) + 2 * mu) = (1 + nu) / (1 - nu) := by
  grind

/-- For positive mu and nu with nu ≠ 1, the free-surface factor 1 + ((1 − nu)·2·mu − nu·2·mu)/(2·mu) times (−2/π)(1 + nu)/(1 − nu), the coefficient of f·G in e, equals −4(1 + nu)/π. This is the coefficient of f·G in the surface strain at the channel centre. -/
theorem surface_strain_prefactor (mu nu : ℝ) (hmu : 0 < mu) (hnu : 0 < nu) (hne : 1 - nu ≠ 0) :
    (1 + ((1 - nu) * 2 * mu - nu * 2 * mu) / (2 * mu)) * ((-2) / π) * (1 + nu) / (1 - nu) = (-4) * (1 + nu) / π := by
  field_simp
  ring

end StrainPrefactorAtTheSurfaceOf
